import Mathlib

/-!
# Third-order Zeeman energy of the middle Kramers doublet for S = 5/2, E = D/3

An ion with spin S = 5/2, isotropic g and rhombic zero-field splitting (E = D/3, D > 0) has H₀ = (2D/3)(S_X²−S_Y²), with Kramers doublets at 0 and ±Δ, where Δ = (4√7/3)D. A field B along the unit vector n = (n_X,n_Y,n_Z) adds the perturbation V = b(n·S), with b = gμ_B·B. The middle doublet's upper level, with zeroth-order state φ₊, has first-order energy ε₁ = 15b/14 and third-order energy ε₃ = ⟨φ₊|VRVRV|φ₊⟩ − κε₁. Here R is −H₀⁻¹ outside the doublet and zero inside, and κ = (20/49)(2+7n_Z²)b²/Δ² is the weight of the admixed states. The theorems are algebraic steps taking these expressions and the matrix elements as given.

First theorem: x = n_X, y = n_Y, p = n_Z.
Second: x = n_X², y = n_Y², 1−x−y = n_Z².
Third: x = n_Z², y = (n_X²−n_Y²)².
-/

open Real

namespace ThirdOrderZeemanEnergyOfThe

/-- The X, Y and Z contributions to the Zeeman energy of the admixed part, ⟨φ₊|VRVRV|φ₊⟩, in units of (15/49)b³/Δ², add up to −n_X⁴ − n_Y⁴ + 6n_Z⁴ + 18n_X²n_Y² + 10n_Z²(n_X² + n_Y²). -/
theorem admixed_zeeman_energy_terms_sum_to_quartic (x y p : ℝ) :
    x ^ 2 * ((-x ^ 2) + 9 * y ^ 2 + 16 * p ^ 2) + y ^ 2 * ((-y ^ 2) + 9 * x ^ 2 + 16 * p ^ 2) + p ^ 2 * (6 * p ^ 2 - 6 * x ^ 2 - 6 * y ^ 2) = (-x ^ 4) - y ^ 4 + 6 * p ^ 4 + 18 * x ^ 2 * y ^ 2 + 10 * p ^ 2 * (x ^ 2 + y ^ 2) := by
  ring

/-- For a unit field direction, where n_Z² = 1 − n_X² − n_Y², the quartic in the Zeeman energy of the admixed part equals 4 + 2n_Z² − 5(n_X² − n_Y²)². -/
theorem admixed_zeeman_quartic_for_unit_field_direction (x y : ℝ) :
    (-x ^ 2) - y ^ 2 + 6 * (1 - x - y) ^ 2 + 18 * x * y + 10 * (1 - x - y) * (x + y) = 4 + 2 * (1 - x - y) - 5 * (x - y) ^ 2 := by
  ring

/-- In units of b³/Δ², the Zeeman energy of the admixed part minus κε₁, which is the expression for ε₃, equals −15/343 times the angular factor 35(n_X² − n_Y²)² + 56n_Z² − 8. -/
theorem third_order_energy_terms_combine_to_angular_factor (x y : ℝ) :
    15 / 49 * (4 + 2 * x - 5 * y) - 15 / 14 * 20 / 49 * (2 + 7 * x) = (-15) / 343 * (35 * y + 56 * x - 8) := by
  ring

end ThirdOrderZeemanEnergyOfThe
